import Mathlib

/-!
# Impurity carry-over in a continuous still with bleed and entrainment

A continuous still holds a constant, well-mixed liquid mass M, fed at mass rate F. A fraction b of the feed is bled from the pot; the rest leaves as product. The walls neither release nor retain impurity. The vapour's impurity mass fraction is K times the pot's, and a fraction en of the product mass is entrained pot liquid. The product-to-pot impurity ratio is the effective volatility ratio Ke = K(1 − en) + en, also written k. The steady balance gives the product-to-feed impurity ratio k/D, where D = b + (1 − b)k; rr is a target value for this ratio. For start-up, impurity held in the vapour space and condenser is neglected. With uu = Ft/M the dimensionless form of time t, and xt the pot-to-feed impurity ratio, the pot balance reads d(xt)/d(uu) = 1 − D·xt.
-/

open Real

namespace ImpurityCarryOverInAContinuous

/-- One minus the effective volatility ratio equals (1 − K)(1 − en), the product of one minus the volatility ratio and the fraction of the product that arrives as vapour. -/
theorem one_sub_effective_volatility_factors (en K Ke : ℝ) (hen : 0 < en) (hK : 0 < K) (eKe : Ke = K * (1 - en) + en) :
    1 - Ke = (1 - K) * (1 - en) := by
  subst eKe
  ring

/-- At fixed effective volatility ratio k, the derivative of the steady product-to-feed impurity ratio k/(b + (1 − b)k) with respect to the bleed fraction b is −k(1 − k)/(k + b(1 − k))². -/
theorem deriv_steady_impurity_ratio_wrt_bleed (b k : ℝ) (hb : 0 < b) (hk : 0 < k) (hne : b + (1 - b) * k ≠ 0)
    (hne1 : (k + b * (1 - k)) ^ 2 ≠ 0) :
    deriv (fun b ↦ k / (b + (1 - b) * k)) b = (-k) * (1 - k) / (k + b * (1 - k)) ^ 2 := by
  have hder : HasDerivAt (fun b ↦ k / (b + (1 - b) * k)) _ b :=
    (hasDerivAt_const _ k).fun_div ((hasDerivAt_id' _).fun_add (((hasDerivAt_id' _).const_sub 1).mul_const k)) hne
  rw [hder.deriv]
  ring

/-- Substituting b = k(1 − rr)/(rr(1 − k)) into the steady product-to-feed impurity ratio gives the target value rr, provided the denominators are nonzero. -/
theorem bleed_formula_gives_target_ratio (k rr : ℝ) (hk : 0 < k) (hrr : 0 < rr)
    (hne : k * (1 - rr) / (rr * (1 - k)) + (1 - k * (1 - rr) / (rr * (1 - k))) * k ≠ 0)
    (hne1 : rr * (1 - k) ≠ 0) :
    k / (k * (1 - rr) / (rr * (1 - k)) + (1 - k * (1 - rr) / (rr * (1 - k))) * k) = rr := by
  grind

/-- For an involatile impurity (K = 0), the short form en/b divided by the full steady product-to-feed ratio en/(b + (1 − b)en) equals 1 + (1 − b)en/b. -/
theorem involatile_short_form_over_full_ratio (b en : ℝ) (hb : 0 < b) (hen : 0 < en) (hne : en / (b + (1 - b) * en) ≠ 0)
    (hne1 : b + (1 - b) * en ≠ 0) :
    en / b / (en / (b + (1 - b) * en)) = 1 + (1 - b) * en / b := by
  field_simp

/-- For D > 0 and dimensionless time uu > 0, the start-up curve xt = 1/D + (1 − 1/D)exp(−D·uu) satisfies the pot balance d(xt)/d(uu) = 1 − D·xt. -/
theorem startup_curve_satisfies_pot_balance (uu D xt : ℝ) (huu : 0 < uu) (hD : 0 < D)
    (ext : xt = 1 / D + (1 - 1 / D) * exp ((-D) * uu)) :
    deriv (fun uu ↦ 1 / D + (1 - 1 / D) * exp ((-D) * uu)) uu = 1 - D * xt := by
  subst ext
  have hder : HasDerivAt (fun uu ↦ 1 / D + (1 - 1 / D) * exp ((-D) * uu)) _ uu :=
    (((hasDerivAt_id' _).const_mul (-D)).exp.const_mul (1 - 1 / D)).const_add (1 / D)
  rw [hder.deriv]
  field_simp
  ring

/-- At time zero, the start-up curve for the pot-to-feed impurity ratio equals 1, corresponding to a pot filled with feed. -/
theorem startup_curve_begins_at_feed_composition (D : ℝ) (hD : 0 < D) :
    1 / D + (1 - 1 / D) * exp ((-D) * 0) = 1 := by
  norm_num

end ImpurityCarryOverInAContinuous
